# A Bound on Kramers Doublet Splittings from the Time-Reversal-Odd Part of a Hermitian Matrix

A Kramers doublet is a pair of equal levels that time reversal imposes on an electron without a magnetic field. Its splitting is the gap that can open when the symmetry is broken, by a magnetic field or by numerical errors in a four-component calculation that treat the two partners differently.

Let $H$ be a Hermitian $N\times N$ matrix in an orthonormal spinor basis, with $HV=V\,\mathrm{diag}(e)$, $V$ unitary and $e_0\le e_1\le\dots$, counted from zero with multiplicity. Time reversal is $Tx=U\bar x$, where $U$ is unitary and $U\bar U=-1$; this sign is $T^2=-1$, the mark of half-integer spin. A bar conjugates entries, a star is the adjoint, and $\|\cdot\|$ is the Euclidean norm for vectors and its operator norm for matrices. The part of $H$ that is odd under time reversal is
$$M=\tfrac12\,(H-U\bar HU^*).$$

## A state and its partner on opposite sides of the gap

The claim is $e_{2k+1}-e_{2k}\le 2\|M\|$ whenever $2k+1<N$.

Multiplying $U\bar U=-1$ by $U^*$ gives $\bar U=-U^*$, hence $U^T=-U$. The matrix $B=V^*U\bar V$ then satisfies $B^T=V^*U^T\bar V=-B$. Its leading block $C$ of size $2k+1$ obeys
$$\det C=\det C^T=(-1)^{2k+1}\det C=-\det C,$$
so $\det C=0$ and $Ca=0$ for some $a\ne0$. Pad $a$ with zeros to $b$ and set $x=V\bar b$. Then $Tx=U\bar Vb=VBb$. So $x$ contains only levels up to $2k$, and $Tx$ only levels from $2k+1$ upwards. Since $\|Tx\|=\|x\|$,
$$x^*Hx=\sum_i e_i|b_i|^2\le e_{2k}\|x\|^2,\qquad (Tx)^*H(Tx)\ge e_{2k+1}\|x\|^2.$$

Because $U^*U=1$, $(Tx)^*U\bar HU^*(Tx)=\overline{x^*Hx}=x^*Hx$. Inserting $H=U\bar HU^*+2M$,
$$(e_{2k+1}-e_{2k})\|x\|^2\le (Tx)^*H(Tx)-x^*Hx=2(Tx)^*M(Tx)\le2\|M\|\|x\|^2,$$
and division by $\|x\|^2>0$ finishes the argument.

Unitarity of $U$ alone is not enough: for $U=1$ and $H=\mathrm{diag}(0,1)$, $M=0$ but the splitting is $1$.

## Time reversal, spectrum and energy in Lean

The scoped norm opened here makes `‖A‖` the $\ell^2$ operator norm.

```lean
import Mathlib

open Matrix
open scoped Matrix.Norms.L2Operator

namespace KramersSplitting

noncomputable section

variable {N : ℕ}
```

In the next structure, `U.map star` is $\bar U$ and `Uᴴ` is $U^*$.

```lean
/-- The matrix `U` of a time reversal `x ↦ U conj(x)` with square `-1`:
`U` is unitary and `U conj(U) = -1`. -/
structure IsKramers (U : Matrix (Fin N) (Fin N) ℂ) : Prop where
  unitary : Uᴴ * U = 1
  conj_sq : U * U.map star = -1
```

The spectral data make $H$ Hermitian, since $H=V\,\mathrm{diag}(e)V^*$ with real $e$.

```lean
/-- The columns of the unitary matrix `V` are eigenvectors of `H`, with real eigenvalues `e`
in ascending order. -/
structure IsSpectrum (H V : Matrix (Fin N) (Fin N) ℂ) (e : Fin N → ℝ) : Prop where
  unitary : Vᴴ * V = 1
  eigen : H * V = V * diagonal (fun i => (e i : ℂ))
  ascending : Monotone e

/-- The time-reversed state `U conj(x)`. -/
def timeReversal (U : Matrix (Fin N) (Fin N) ℂ) (x : Fin N → ℂ) : Fin N → ℂ :=
  U *ᵥ star x
```

States are not normalised: for a Hermitian matrix and a nonzero state, the usual expectation value is `energy` divided by `weight`.

```lean
/-- The real part of the expectation value `x* A x`, without normalisation. -/
def energy (A : Matrix (Fin N) (Fin N) ℂ) (x : Fin N → ℂ) : ℝ :=
  (star x ⬝ᵥ A *ᵥ x).re

/-- The squared norm of a state. -/
def weight (x : Fin N → ℂ) : ℝ := ∑ i, ‖x i‖ ^ 2

/-- The part of `H` that is odd under time reversal, `M = (H - U conj(H) U*)/2`. -/
def kramersDefect (U H : Matrix (Fin N) (Fin N) ℂ) : Matrix (Fin N) (Fin N) ℂ :=
  (1 / 2 : ℂ) • (H - U * H.map star * Uᴴ)
```

Doublets are formed by order in the spectrum, and `hk` ensures that the upper level exists. If levels of different doublets have crossed, such a pair need not stem from a single doublet.

```lean
/-- The splitting of doublet `k`, formed by the levels `2k` and `2k+1` counted from zero. -/
def splitting (e : Fin N → ℝ) (k : ℕ) (hk : 2 * k + 1 < N) : ℝ :=
  e ⟨2 * k + 1, hk⟩ - e ⟨2 * k, by omega⟩
```

## Energies, norms and reversed operators

The first lemma conjugates a matrix-vector product; the second expands the energy in populations.

```lean
lemma conj_mulVec (A : Matrix (Fin N) (Fin N) ℂ) (x : Fin N → ℂ) :
    star (A *ᵥ x) = A.map star *ᵥ star x := by
  ext i
  simp only [Matrix.mulVec, dotProduct, Pi.star_apply, star_sum, star_mul', Matrix.map_apply]

/-- In an orthonormal eigenbasis with real eigenvalues, the energy is the sum of the eigenvalues
weighted by the populations. -/
theorem energy_eigenbasis {H V : Matrix (Fin N) (Fin N) ℂ} {e : Fin N → ℝ}
    (hV : Vᴴ * V = 1) (hH : H * V = V * diagonal (fun i => (e i : ℂ))) (c : Fin N → ℂ) :
    energy H (V *ᵥ c) = ∑ i, e i * ‖c i‖ ^ 2 := by
  have h : star (V *ᵥ c) ⬝ᵥ H *ᵥ (V *ᵥ c) = ((∑ i, e i * ‖c i‖ ^ 2 : ℝ) : ℂ) := by
    rw [Matrix.star_mulVec, Matrix.mulVec_mulVec, hH, ← Matrix.dotProduct_mulVec,
      Matrix.mulVec_mulVec, ← Matrix.mul_assoc, hV, Matrix.one_mul, Complex.ofReal_sum]
    simp only [dotProduct, Matrix.mulVec_diagonal, Pi.star_apply]
    refine Finset.sum_congr rfl fun i _ => ?_
    have h1 : star (c i) * c i = (‖c i‖ : ℂ) ^ 2 := Complex.conj_mul' (c i)
    push_cast
    linear_combination (e i : ℂ) * h1
  unfold energy
  rw [h, Complex.ofReal_re]
```

Applied to the identity matrix with all eigenvalues $1$, that expansion shows that unitary matrices preserve the norm. Conjugation does too, and hence so does $T$.

```lean
lemma weight_unitary {V : Matrix (Fin N) (Fin N) ℂ} (hV : Vᴴ * V = 1) (c : Fin N → ℂ) :
    weight (V *ᵥ c) = weight c := by
  have h1 := energy_eigenbasis (H := 1) (V := 1) (e := fun _ => 1) (by simp) (by simp) (V *ᵥ c)
  have h2 := energy_eigenbasis (H := 1) (e := fun _ => 1) hV (by simp) c
  simp only [Matrix.one_mulVec, one_mul] at h1 h2
  exact h1.symm.trans h2

lemma weight_star (x : Fin N → ℂ) : weight (star x) = weight x := by
  simp [weight]

lemma weight_timeReversal {U : Matrix (Fin N) (Fin N) ℂ} (hU : IsKramers U) (x : Fin N → ℂ) :
    weight (timeReversal U x) = weight x :=
  (weight_unitary hU.unitary _).trans (weight_star x)

lemma energy_add (A B : Matrix (Fin N) (Fin N) ℂ) (x : Fin N → ℂ) :
    energy (A + B) x = energy A x + energy B x := by
  simp only [energy, Matrix.add_mulVec, dotProduct_add, Complex.add_re]
```

The operator-norm estimate is Cauchy–Schwarz followed by $\|Ax\|\le\|A\|\|x\|$.

```lean
/-- The energy of a state is bounded in magnitude by the operator norm times its squared norm. -/
theorem abs_energy_le (A : Matrix (Fin N) (Fin N) ℂ) (x : Fin N → ℂ) :
    |energy A x| ≤ ‖A‖ * weight x := by
  let y : EuclideanSpace ℂ (Fin N) := WithLp.toLp 2 x
  let z : EuclideanSpace ℂ (Fin N) := WithLp.toLp 2 (A *ᵥ x)
  have h0 : inner ℂ y z = star x ⬝ᵥ A *ᵥ x := by
    rw [EuclideanSpace.inner_eq_star_dotProduct]
    exact dotProduct_comm _ _
  have h1 : ‖z‖ ≤ ‖A‖ * ‖y‖ := Matrix.l2_opNorm_mulVec A y
  have h2 : ‖y‖ ^ 2 = weight x := EuclideanSpace.norm_sq_eq y
  calc |energy A x| ≤ ‖star x ⬝ᵥ A *ᵥ x‖ := Complex.abs_re_le_norm _
    _ = ‖inner ℂ y z‖ := by rw [h0]
    _ ≤ ‖y‖ * ‖z‖ := norm_inner_le_norm y z
    _ ≤ ‖y‖ * (‖A‖ * ‖y‖) := mul_le_mul_of_nonneg_left h1 (norm_nonneg _)
    _ = ‖A‖ * weight x := by rw [← h2]; ring
```

Reversing operator and state together conjugates the expectation value, so its real part is unchanged.

```lean
/-- Reversing both the operator and the state leaves the energy unchanged. -/
theorem energy_timeReversal {U : Matrix (Fin N) (Fin N) ℂ} (hU : IsKramers U)
    (A : Matrix (Fin N) (Fin N) ℂ) (x : Fin N → ℂ) :
    energy (U * A.map star * Uᴴ) (timeReversal U x) = energy A x := by
  have hm : Uᴴ * (U * A.map star * Uᴴ * U) = A.map star := by
    rw [mul_assoc (U * A.map star), hU.unitary, mul_one, ← mul_assoc, hU.unitary, one_mul]
  have h : star (U *ᵥ star x) ⬝ᵥ (U * A.map star * Uᴴ) *ᵥ (U *ᵥ star x)
      = star (star x ⬝ᵥ A *ᵥ x) := by
    rw [Matrix.star_mulVec, Matrix.mulVec_mulVec, ← Matrix.dotProduct_mulVec,
      Matrix.mulVec_mulVec, hm, ← conj_mulVec]
    simp only [dotProduct, Pi.star_apply, star_sum, star_mul', star_star]
  unfold energy timeReversal
  rw [h]
  exact Complex.conj_re _
```

## From antisymmetry to the splitting bound

```lean
/-- The matrix of a time reversal with square `-1` is antisymmetric. -/
theorem kramers_transpose {U : Matrix (Fin N) (Fin N) ℂ} (hU : IsKramers U) : Uᵀ = -U := by
  have h : U.map star = -Uᴴ := by
    calc U.map star = Uᴴ * U * U.map star := by rw [hU.unitary, one_mul]
      _ = -Uᴴ := by rw [mul_assoc, hU.conj_sq, mul_neg, mul_one]
  ext i j
  have h1 : star (U i j) = -star (U j i) := congrFun (congrFun h i) j
  have h2 : U i j = -U j i := by
    have h3 := congrArg star h1
    rwa [star_star, star_neg, star_star] at h3
  change U j i = -U i j
  rw [h2, neg_neg]
```

Here `hdet` is the odd-determinant step, and the `if` in the witness pads the null vector with zeros.

```lean
/-- For an antisymmetric matrix and an odd number `m` of leading basis states, some nonzero
vector supported on these states is mapped to a vector with no component on them. -/
theorem exists_partner_outside {B : Matrix (Fin N) (Fin N) ℂ} (hB : Bᵀ = -B) {m : ℕ}
    (hm : Odd m) (hmN : m ≤ N) :
    ∃ b : Fin N → ℂ, b ≠ 0 ∧ (∀ i, m ≤ i.val → b i = 0) ∧
      ∀ i, i.val < m → (B *ᵥ b) i = 0 := by
  -- an antisymmetric block of odd size is singular
  have hdet : (B.submatrix (Fin.castLE hmN) (Fin.castLE hmN)).det = 0 := by
    have hC : (B.submatrix (Fin.castLE hmN) (Fin.castLE hmN))ᵀ
        = -(B.submatrix (Fin.castLE hmN) (Fin.castLE hmN)) := by
      ext i j
      exact congrFun (congrFun hB (Fin.castLE hmN i)) (Fin.castLE hmN j)
    have h := Matrix.det_transpose (B.submatrix (Fin.castLE hmN) (Fin.castLE hmN))
    rw [hC, Matrix.det_neg, Fintype.card_fin, hm.neg_one_pow] at h
    linear_combination (-1 / 2 : ℂ) * h
  obtain ⟨a, ha, hCa⟩ := Matrix.exists_mulVec_eq_zero_iff.mpr hdet
  refine ⟨fun i => if h : i.val < m then a ⟨i, h⟩ else 0, ?_, ?_, ?_⟩
  · intro h0
    apply ha
    ext j
    have h1 := congrFun h0 (Fin.castLE hmN j)
    simpa using h1
  · intro i hi
    exact dif_neg (not_lt_of_ge hi)
  · intro i hi
    refine Eq.trans ?_ (congrFun hCa ⟨i, hi⟩)
    simp only [Matrix.mulVec, dotProduct]
    refine (Fintype.sum_of_injective (Fin.castLE hmN) (Fin.castLE_injective hmN) _ _
      (fun j hj => ?_) (fun j => ?_)).symm
    · have hj' : ¬ j.val < m := fun h => hj ⟨⟨j, h⟩, rfl⟩
      simp [hj']
    · simp
```

In the next proof `hT` is $Tx=VBb$, while `hlow` and `hupp` are the two energy estimates, compared term by term.

```lean
/-- For a time reversal with square `-1`, some nonzero state has a time-reversed partner whose
energy is higher by at least the doublet splitting times the squared norm. -/
theorem splitting_le_energy_mismatch {U H V : Matrix (Fin N) (Fin N) ℂ} {e : Fin N → ℝ}
    (hU : IsKramers U) (hE : IsSpectrum H V e) (k : ℕ) (hk : 2 * k + 1 < N) :
    ∃ x : Fin N → ℂ, 0 < weight x ∧
      splitting e k hk * weight x ≤ energy H (timeReversal U x) - energy H x := by
  have hB : (Vᴴ * U * V.map star)ᵀ = -(Vᴴ * U * V.map star) := by
    rw [Matrix.transpose_mul, Matrix.transpose_mul, kramers_transpose hU]
    change Vᴴ * (-U * V.map star) = _
    rw [neg_mul, mul_neg, mul_assoc]
  obtain ⟨b, hb, hhi, hlo⟩ := exists_partner_outside hB (m := 2 * k + 1) ⟨k, rfl⟩ hk.le
  have hT : timeReversal U (V *ᵥ star b) = V *ᵥ ((Vᴴ * U * V.map star) *ᵥ b) := by
    have hVV : V * Vᴴ = 1 := mul_eq_one_comm.mp hE.unitary
    unfold timeReversal
    rw [conj_mulVec, star_star, Matrix.mulVec_mulVec, Matrix.mulVec_mulVec, mul_assoc Vᴴ,
      ← mul_assoc V, hVV, one_mul]
  have hw : weight (V *ᵥ star b) = weight b :=
    (weight_unitary hE.unitary _).trans (weight_star b)
  have hd : weight ((Vᴴ * U * V.map star) *ᵥ b) = weight b := by
    rw [← weight_unitary hE.unitary, ← hT, weight_timeReversal hU, hw]
  -- the state lies in the lower levels
  have hlow : energy H (V *ᵥ star b) ≤ e ⟨2 * k, by omega⟩ * weight b := by
    rw [energy_eigenbasis hE.unitary hE.eigen, ← weight_star b]
    unfold weight
    rw [Finset.mul_sum]
    refine Finset.sum_le_sum fun i _ => ?_
    by_cases hi : i.val < 2 * k + 1
    · have hle : i ≤ ⟨2 * k, by omega⟩ := Fin.le_def.mpr (Nat.lt_succ_iff.mp hi)
      exact mul_le_mul_of_nonneg_right (hE.ascending hle) (sq_nonneg _)
    · simp [hhi i (by omega)]
  -- its partner lies in the upper levels
  have hupp : e ⟨2 * k + 1, hk⟩ * weight b ≤ energy H (timeReversal U (V *ᵥ star b)) := by
    rw [hT, energy_eigenbasis hE.unitary hE.eigen, ← hd]
    unfold weight
    rw [Finset.mul_sum]
    refine Finset.sum_le_sum fun i _ => ?_
    by_cases hi : i.val < 2 * k + 1
    · rw [hlo i hi]
      simp
    · have hle : (⟨2 * k + 1, hk⟩ : Fin N) ≤ i := Fin.le_def.mpr (not_lt.mp hi)
      exact mul_le_mul_of_nonneg_right (hE.ascending hle) (sq_nonneg _)
  refine ⟨V *ᵥ star b, ?_, ?_⟩
  · rw [hw]
    obtain ⟨i, hi⟩ := Function.ne_iff.mp hb
    exact Finset.sum_pos' (fun j _ => sq_nonneg _)
      ⟨i, Finset.mem_univ i, pow_pos (norm_pos_iff.mpr hi) 2⟩
  · rw [hw, splitting, sub_mul]
    linarith
```

The main theorem splits $H$ through `hdec` and cancels the positive factor `weight x`.

```lean
/-- Each doublet splitting is at most twice the operator norm of the part of the Hamiltonian
that is odd under a time reversal with square `-1`. -/
theorem splitting_le_defect {U H V : Matrix (Fin N) (Fin N) ℂ} {e : Fin N → ℝ}
    (hU : IsKramers U) (hE : IsSpectrum H V e) (k : ℕ) (hk : 2 * k + 1 < N) :
    splitting e k hk ≤ 2 * ‖kramersDefect U H‖ := by
  obtain ⟨x, hx, h⟩ := splitting_le_energy_mismatch hU hE k hk
  have hdec : H = U * H.map star * Uᴴ + (kramersDefect U H + kramersDefect U H) := by
    unfold kramersDefect
    module
  -- the energy mismatch is twice the expectation of the defect
  have h1 := congrArg (fun A => energy A (timeReversal U x)) hdec
  simp only [energy_add, energy_timeReversal hU] at h1
  have h2 := (le_abs_self _).trans (abs_energy_le (kramersDefect U H) (timeReversal U x))
  rw [weight_timeReversal hU] at h2
  refine le_of_mul_le_mul_right ?_ hx
  linarith
```

The matrix $M$ can be computed once $H$ and $U$ are at hand; beforehand, a bound on the size of the error may be all that is known. Let $H=H_0+E$, where $E$ is an error matrix, not an energy, and $H_0U=U\bar H_0$ says that $H_0$ commutes with $T$. The $H_0$ energies of $x$ and $Tx$ then agree, and the two expectation values of $E$ contribute at most $\|E\|\|x\|^2$ each.

```lean
/-- If a Kramers-symmetric matrix `H₀` is perturbed by an error `E` and `H₀ + E` is Hermitian with
ascending eigenvalues `e`, each doublet splitting is at most twice the operator norm of `E`. -/
theorem splitting_le_noise {U H₀ E V : Matrix (Fin N) (Fin N) ℂ} {e : Fin N → ℝ}
    (hU : IsKramers U) (hsym : H₀ * U = U * H₀.map star) (hE : IsSpectrum (H₀ + E) V e)
    (k : ℕ) (hk : 2 * k + 1 < N) :
    splitting e k hk ≤ 2 * ‖E‖ := by
  obtain ⟨x, hx, h⟩ := splitting_le_energy_mismatch hU hE k hk
  have h0 : energy H₀ (timeReversal U x) = energy H₀ x := by
    have h1 := energy_timeReversal hU H₀ x
    rwa [← hsym, mul_assoc, mul_eq_one_comm.mp hU.unitary, mul_one] at h1
  rw [energy_add, energy_add, h0] at h
  have h2 := (le_abs_self _).trans (abs_energy_le E (timeReversal U x))
  have h3 := (neg_le_abs _).trans (abs_energy_le E x)
  rw [weight_timeReversal hU] at h2
  refine le_of_mul_le_mul_right ?_ hx
  linarith
```

For the matrix of a one-electron Dirac Hamiltonian without a magnetic field, in a finite orthonormal basis closed under time reversal, this limits the doublet splitting caused by errors in the matrix elements that keep the matrix Hermitian. A small splitting does not show that the error is small: a Hermitian error that commutes with $T$ can shift doublets but does not split them. The levels $e_i$ are exact eigenvalues of the noisy matrix, so applying the bound to printed eigenvalues also requires an estimate of the eigensolver's error.

## Two levels that attain equality

For $H=\mathrm{diag}(-\delta,\delta)$ with $\delta\ge0$, like a spin in a magnetic field, reversal exchanges the levels. Thus $U\bar HU^*=-H$, $M=H$ and $\|M\|=\delta$, while the splitting is $2\delta$. The proof takes one inequality from the main theorem and the other from the norm of a diagonal matrix. Equality with $\delta>0$ shows that the factor $2$ is the best constant.

```lean
/-- For two levels at `-δ` and `δ` with `δ ≥ 0`, and time reversal `U = [[0, -1], [1, 0]]`,
the splitting equals twice the norm of the time-reversal-odd part. -/
theorem splitting_le_defect_witness {δ : ℝ} (hδ : 0 ≤ δ) :
    IsKramers !![(0 : ℂ), -1; 1, 0] ∧
    IsSpectrum (diagonal (fun i => ((![-δ, δ] i : ℝ) : ℂ))) 1 ![-δ, δ] ∧
    splitting ![-δ, δ] 0 (by norm_num) =
      2 * ‖kramersDefect !![(0 : ℂ), -1; 1, 0]
        (diagonal (fun i => ((![-δ, δ] i : ℝ) : ℂ)))‖ := by
  have hU : IsKramers !![(0 : ℂ), -1; 1, 0] := by
    constructor <;> ext i j <;> fin_cases i <;> fin_cases j <;>
      simp [Matrix.mul_apply, Fin.sum_univ_succ]
  have hS : IsSpectrum (diagonal (fun i => ((![-δ, δ] i : ℝ) : ℂ))) 1 ![-δ, δ] := by
    refine ⟨by simp, by rw [mul_one, one_mul], ?_⟩
    intro i j hij
    fin_cases i <;> fin_cases j <;> simp at hij ⊢
    linarith
  refine ⟨hU, hS, le_antisymm (splitting_le_defect hU hS 0 (by norm_num)) ?_⟩
  -- here the whole Hamiltonian is odd under time reversal
  have hM : kramersDefect !![(0 : ℂ), -1; 1, 0] (diagonal (fun i => ((![-δ, δ] i : ℝ) : ℂ)))
      = diagonal (fun i => ((![-δ, δ] i : ℝ) : ℂ)) := by
    have hD : diagonal (fun i => ((![-δ, δ] i : ℝ) : ℂ)) = !![-(δ : ℂ), 0; 0, (δ : ℂ)] := by
      ext i j
      fin_cases i <;> fin_cases j <;> simp
    have hDs : (!![-(δ : ℂ), 0; 0, (δ : ℂ)]).map star = !![-(δ : ℂ), 0; 0, (δ : ℂ)] := by
      ext i j
      fin_cases i <;> fin_cases j <;> simp
    have hUs : (!![(0 : ℂ), -1; 1, 0])ᴴ = !![(0 : ℂ), 1; -1, 0] := by
      ext i j
      fin_cases i <;> fin_cases j <;> simp [Matrix.conjTranspose_apply]
    rw [hD]
    unfold kramersDefect
    rw [hDs, hUs]
    simp only [Matrix.mul_fin_two]
    ext i j
    fin_cases i <;> fin_cases j <;> simp <;> ring
  have hn : ‖fun i : Fin 2 => ((![-δ, δ] i : ℝ) : ℂ)‖ ≤ δ := by
    refine (pi_norm_le_iff_of_nonneg hδ).mpr fun i => ?_
    fin_cases i <;> simp [abs_of_nonneg hδ]
  have hs : splitting ![-δ, δ] 0 (by norm_num) = 2 * δ := by
    change δ - -δ = 2 * δ
    ring
  rw [hM, Matrix.l2_opNorm_diagonal, hs]
  linarith

end

end KramersSplitting
```

```lean
#print axioms KramersSplitting.splitting_le_defect
#print axioms KramersSplitting.splitting_le_noise
```

```
'KramersSplitting.splitting_le_defect' depends on axioms: [propext, Classical.choice, Quot.sound]
'KramersSplitting.splitting_le_noise' depends on axioms: [propext, Classical.choice, Quot.sound]
```
